import Mathlib

/-!
# Bare-site fraction of a silicon surface in a mixture of H₂ and HCl

A silicon surface is in equilibrium with ideal gases H₂ and HCl at fixed temperature. Its equivalent sites are each bare (*) or hold one H or one Cl atom, and the free energy of an adsorbed atom does not depend on the other sites. The reactions are H₂ + 2* ⇌ 2H* and HCl + 2* ⇌ H* + Cl*, with equilibrium constants K_H₂ and K_HCl. Deposition and etching are left out.

A = K_H₂·P_H₂ and B = K_HCl·P_HCl, where P_H₂ and P_HCl are the partial pressures. The equilibrium fraction of bare sites is then 1/(1 + √A + B/√A). x = √A is the ratio of H-covered to bare sites, and rho = B/A is constant when the gas composition is fixed.
-/

open Real

namespace BareSiteFractionOfASilicon

/-- The inverse of the bare-site fraction, 1 + x + B/x, equals 1 + 2√B plus the term (x − √B)²/x. -/
theorem inverse_bare_site_fraction_complete_square (B x : ℝ) (hB : 0 < B) (hx : 0 < x) :
    1 + x + B / x = 1 + 2 * √B + (x - √B) ^ 2 / x := by
  grind

/-- With B = rho·A, the bare-site fraction becomes 1/(1 + (1 + rho)√A). -/
theorem bare_site_fraction_at_fixed_gas_composition (A rho : ℝ) (hA : 0 < A) (hrho : 0 < rho) :
    1 / (1 + √A + rho * A / √A) = 1 / (1 + (1 + rho) * √A) := by
  grind

/-- The derivative of the bare-site fraction 1/(1 + (1 + rho)√A) with respect to A at constant rho is −(1 + rho) / (2√A·(1 + (1 + rho)√A)²). -/
theorem deriv_bare_site_fraction_at_fixed_gas_composition (A rho : ℝ) (hA : 0 < A) (hrho : 0 < rho) :
    deriv (fun A ↦ 1 / (1 + (1 + rho) * √A)) A = (-(1 + rho)) / (2 * √A * (1 + (1 + rho) * √A) ^ 2) := by
  have hder : HasDerivAt (fun A ↦ 1 / (1 + (1 + rho) * √A)) _ A :=
    (hasDerivAt_const _ 1).fun_div ((((hasDerivAt_id' _).sqrt (by positivity)).const_mul (1 + rho)).const_add 1) (by positivity)
  rw [hder.deriv]
  field_simp
  ring

end BareSiteFractionOfASilicon
